import Mathlib

/-!
# Mean occupation of a single interacting level

An electron trap is modelled as one orbital with two spin states, in grand canonical equilibrium with an electrode of chemical potential μ and temperature T. An electron in the orbital has energy v for either spin, and two electrons repel each other with energy U > 0. The coupling to the electrode is so weak that it leaves these energies unchanged, and v and U do not depend on the occupation.

With k the Boltzmann constant, y = exp(−(v − μ)/kT) is the statistical weight of each singly occupied state relative to the empty one, and gB = exp(−U/kT) is the Boltzmann factor of the repulsion. Zs is the grand partition function, the sum of the weights 1, y, y and gB·y² of the four states. Ns is the mean number of electrons in the orbital.
-/

open Real

namespace MeanOccupationOfASingleInteracting

/-- The mean occupation equals y times the derivative of the logarithm of the grand partition function with respect to y, at constant gB. -/
theorem mean_occupation_from_log_partition_function (y gB Zs Ns : ℝ) (hy : 0 < y) (hgB : 0 < gB) (eZs : Zs = 1 + 2 * y + gB * y ^ 2)
    (eNs : Ns = (2 * y + 2 * gB * y ^ 2) / Zs) :
    y * deriv (fun y ↦ log (1 + 2 * y + gB * y ^ 2)) y = Ns := by
  subst eNs eZs
  have hder : HasDerivAt (fun y ↦ log (1 + 2 * y + gB * y ^ 2)) _ y :=
    ((((hasDerivAt_id' _).const_mul 2).const_add 1).fun_add (((hasDerivAt_id' _).fun_pow 2).const_mul gB)).log (by positivity)
  rw [hder.deriv]
  ring

/-- The ratio of the mean number of vacancies in the orbital, 2 − Ns, to the mean number of electrons, Ns, is (1 + y)/(y(1 + gB·y)). -/
theorem ratio_of_vacancies_to_electrons (y gB Zs Ns : ℝ) (hy : 0 < y) (hgB : 0 < gB) (eZs : Zs = 1 + 2 * y + gB * y ^ 2)
    (eNs : Ns = (2 * y + 2 * gB * y ^ 2) / Zs) :
    (2 - Ns) / Ns = (1 + y) / (y * (1 + gB * y)) := by
  subst eNs eZs
  field_simp
  ring

end MeanOccupationOfASingleInteracting
